import Mathlib

/-!
# Transfer length method: contact resistance, gap error and intercept variance

The transfer length method finds the specific contact resistivity ρ_c from a straight-line fit of width-scaled resistance against gap length. A film of sheet resistance rs lies in the gaps and under equipotential metal contacts of length Lc and width wd. The transfer length is lam = √(ρ_c/rs). At distance x from the contact edge at the gap, the film potential relative to the metal, divided by its value at that edge, is taken as cosh((Lc − x)/lam)/cosh(Lc/lam).

All true gaps exceed their recorded lengths by dl; for long contacts the fit then gives the resistivity rs·(lam + dl/2)². An evenly spaced ladder has nn gaps of recorded lengths p0, 2·p0, …, nn·p0, with mean (nn + 1)·p0/2 and sum of squared deviations p0²·nn·(nn² − 1)/12. Its readings have independent random errors of equal variance.
-/

open Real

namespace TransferLengthMethodContactResistanceGap

/-- For the given potential profile, the ratio of film potential to film current at the contact edge, with the current taken from Ohm's law, is rs·lam/(wd·tanh(Lc/lam)). -/
theorem contact_resistance_from_potential_profile (lam Lc wd rs : ℝ) (hlam : 0 < lam) (hLc : 0 < Lc) (hwd : 0 < wd) (hrs : 0 < rs)
    (hne : wd * deriv (fun x ↦ cosh ((Lc - x) / lam) / cosh (Lc / lam)) 0 ≠ 0) :
    (-rs) * (cosh ((Lc - 0) / lam) / cosh (Lc / lam)) / (wd * deriv (fun x ↦ cosh ((Lc - x) / lam) / cosh (Lc / lam)) 0) = rs * lam / (wd * tanh (Lc / lam)) := by
  have hder : HasDerivAt (fun x ↦ cosh ((Lc - x) / lam) / cosh (Lc / lam)) _ 0 :=
    (((hasDerivAt_id' _).const_sub Lc).div_const lam).cosh.div_const (cosh (Lc / lam))
  rw [hder.deriv]
  simp only [Real.sinh_eq, Real.cosh_eq, Real.tanh_eq_sinh_div_cosh]
  field_simp
  ring

/-- The derivative of the extracted contact resistivity with respect to the common gap error dl, taken at dl = 0 and divided by the true resistivity, is 1/lam. -/
theorem relative_sensitivity_of_resistivity_to_gap_error (lam rs : ℝ) (hlam : 0 < lam) (hrs : 0 < rs) :
    deriv (fun dl ↦ rs * (lam + dl / 2) ^ 2) 0 / (rs * lam ^ 2) = 1 / lam := by
  have hder : HasDerivAt (fun dl ↦ rs * (lam + dl / 2) ^ 2) _ 0 :=
    ((((hasDerivAt_id' _).div_const 2).const_add lam).fun_pow 2).const_mul rs
  rw [hder.deriv]
  field_simp
  ring

/-- For an evenly spaced ladder, the variance factor of the fitted intercept, 1/nn plus the squared mean gap over the sum of squared deviations, equals (4·nn + 2)/(nn·(nn − 1)). -/
theorem intercept_variance_factor_of_even_ladder (p0 nn : ℝ) (hp0 : 0 < p0) (hnn : 0 < nn) (hne : p0 ^ 2 * nn * (nn ^ 2 - 1) / 12 ≠ 0)
    (hne1 : nn * (nn - 1) ≠ 0) :
    1 / nn + ((nn + 1) * p0 / 2) ^ 2 / (p0 ^ 2 * nn * (nn ^ 2 - 1) / 12) = (4 * nn + 2) / (nn * (nn - 1)) := by
  grind

end TransferLengthMethodContactResistanceGap
